import Mathlib

/-!
# Exchanged rate constants in the absorbance of a two-step reaction

A dichloro cobalt(III) ammine complex A aquates in two irreversible first-order steps, A → B → C, with different positive rate constants k1 and k2. At time t = 0 only A is present, at concentration c0. The concentrations at time t are cA, cB and cC.

The absorbance follows the Beer–Lambert law with additive contributions. At one wavelength, xA, xB and xC are the decadic molar absorption coefficients of A, B and C. S1 and S2 are the coefficients of exp(−k1·t) and exp(−k2·t) in the absorbance divided by path length and c0.

A second description exchanges the two rate constants. Its concentrations are cAx, cBx and cCx. It keeps xA and xC and gives B the coefficient xBx = xA + (k1/k2)·(xB − xA).
-/

open Real

namespace ExchangedRateConstantsInTheAbsorbance

/-- The concentration of A, c0·exp(−k1·t), has the time derivative −k1·cA. -/
theorem reactant_satisfies_rate_equation (t k1 c0 cA : ℝ) (ht : 0 < t) (hk1 : 0 < k1) (hc0 : 0 < c0)
    (ecA : cA = c0 * exp ((-k1) * t)) :
    deriv (fun t ↦ c0 * exp ((-k1) * t)) t = (-k1) * cA := by
  subst ecA
  have hder : HasDerivAt (fun t ↦ c0 * exp ((-k1) * t)) _ t :=
    ((hasDerivAt_id' _).const_mul (-k1)).exp.const_mul c0
  rw [hder.deriv]
  ring

/-- The biexponential concentration of B has the time derivative k1·cA − k2·cB, which is formation from A minus conversion to C. -/
theorem intermediate_satisfies_rate_equation (t k1 k2 c0 cA cB : ℝ) (ht : 0 < t) (hk1 : 0 < k1) (hk2 : 0 < k2) (hc0 : 0 < c0)
    (hne : k2 - k1 ≠ 0) (ecA : cA = c0 * exp ((-k1) * t))
    (ecB : cB = c0 * k1 / (k2 - k1) * (exp ((-k1) * t) - exp ((-k2) * t))) :
    deriv (fun t ↦ c0 * k1 / (k2 - k1) * (exp ((-k1) * t) - exp ((-k2) * t))) t = k1 * cA - k2 * cB := by
  subst ecB ecA
  have hder : HasDerivAt (fun t ↦ c0 * k1 / (k2 - k1) * (exp ((-k1) * t) - exp ((-k2) * t))) _ t :=
    (((hasDerivAt_id' _).const_mul (-k1)).exp.fun_sub ((hasDerivAt_id' _).const_mul (-k2)).exp).const_mul (c0 * k1 / (k2 - k1))
  rw [hder.deriv]
  field_simp
  ring

/-- The biexponential expression for the concentration of B is zero at t = 0. -/
theorem intermediate_initially_zero (k1 k2 c0 : ℝ) (hk1 : 0 < k1) (hk2 : 0 < k2) (hc0 : 0 < c0) (hne : k2 - k1 ≠ 0) :
    c0 * k1 / (k2 - k1) * (exp ((-k1) * 0) - exp ((-k2) * 0)) = 0 := by
  ring

/-- The concentration of C, written as c0 minus the concentrations of A and B, has the time derivative k2·cB. -/
theorem product_satisfies_rate_equation (t k1 k2 c0 cB : ℝ) (ht : 0 < t) (hk1 : 0 < k1) (hk2 : 0 < k2) (hc0 : 0 < c0)
    (hne : k2 - k1 ≠ 0)
    (ecB : cB = c0 * k1 / (k2 - k1) * (exp ((-k1) * t) - exp ((-k2) * t))) :
    deriv (fun t ↦ c0 - c0 * exp ((-k1) * t) - c0 * k1 / (k2 - k1) * (exp ((-k1) * t) - exp ((-k2) * t))) t = k2 * cB := by
  subst ecB
  have hder : HasDerivAt (fun t ↦ c0 - c0 * exp ((-k1) * t) - c0 * k1 / (k2 - k1) * (exp ((-k1) * t) - exp ((-k2) * t))) _ t :=
    ((((hasDerivAt_id' _).const_mul (-k1)).exp.const_mul c0).const_sub c0).fun_sub ((((hasDerivAt_id' _).const_mul (-k1)).exp.fun_sub ((hasDerivAt_id' _).const_mul (-k2)).exp).const_mul (c0 * k1 / (k2 - k1)))
  rw [hder.deriv]
  field_simp
  ring

/-- The absorbance per path length, summed over A, B and C, equals c0 times the sum of the constant xC and two exponential terms with the coefficients S1 and S2. -/
theorem absorbance_as_sum_of_exponentials (t k1 k2 c0 xA xB xC S1 S2 cA cB cC : ℝ) (ht : 0 < t) (hk1 : 0 < k1) (hk2 : 0 < k2)
    (hc0 : 0 < c0) (hne : k2 - k1 ≠ 0) (hne1 : k1 - k2 ≠ 0)
    (eS1 : S1 = xA - xC + k1 * (xB - xC) / (k2 - k1)) (eS2 : S2 = k1 * (xB - xC) / (k1 - k2))
    (ecA : cA = c0 * exp ((-k1) * t))
    (ecB : cB = c0 * k1 / (k2 - k1) * (exp ((-k1) * t) - exp ((-k2) * t)))
    (ecC : cC = c0 - cA - cB) :
    cA * xA + cB * xB + cC * xC = c0 * (xC + S1 * exp ((-k1) * t) + S2 * exp ((-k2) * t)) := by
  subst ecC ecB ecA eS2 eS1
  field_simp
  ring

/-- The coefficients S1 and S2 add up to xA − xC, whatever the absorption coefficient of B. -/
theorem sum_of_decay_associated_coefficients (k1 k2 xA xB xC S1 S2 : ℝ) (hk1 : 0 < k1) (hk2 : 0 < k2) (hne : k2 - k1 ≠ 0)
    (hne1 : k1 - k2 ≠ 0) (eS1 : S1 = xA - xC + k1 * (xB - xC) / (k2 - k1))
    (eS2 : S2 = k1 * (xB - xC) / (k1 - k2)) :
    S1 + S2 = xA - xC := by
  subst eS2 eS1
  field_simp
  ring

/-- With the rate constants exchanged and xBx as the absorption coefficient of B, the second decay-associated coefficient equals the original S1. -/
theorem exchanged_second_coefficient_eq_first (k1 k2 xA xB xC S1 xBx : ℝ) (hk1 : 0 < k1) (hk2 : 0 < k2) (hne : k2 - k1 ≠ 0)
    (eS1 : S1 = xA - xC + k1 * (xB - xC) / (k2 - k1)) (exBx : xBx = xA + k1 / k2 * (xB - xA)) :
    k2 * (xBx - xC) / (k2 - k1) = S1 := by
  subst exBx eS1
  field_simp
  ring

/-- With the rate constants exchanged and xBx as the absorption coefficient of B, the first decay-associated coefficient equals the original S2. -/
theorem exchanged_first_coefficient_eq_second (k1 k2 xA xB xC S2 xBx : ℝ) (hk1 : 0 < k1) (hk2 : 0 < k2) (hne : k1 - k2 ≠ 0)
    (eS2 : S2 = k1 * (xB - xC) / (k1 - k2)) (exBx : xBx = xA + k1 / k2 * (xB - xA)) :
    xA - xC + k2 * (xBx - xC) / (k1 - k2) = S2 := by
  subst exBx eS2
  field_simp
  ring

/-- Applying the exchange rule to xBx, with the ratio of the rate constants inverted, returns the original absorption coefficient xB. -/
theorem exchange_rule_twice_returns_original (k1 k2 xA xB xBx : ℝ) (hk1 : 0 < k1) (hk2 : 0 < k2)
    (exBx : xBx = xA + k1 / k2 * (xB - xA)) :
    xA + k2 / k1 * (xBx - xA) = xB := by
  subst exBx
  field_simp
  ring

/-- Exchanging the rate constants multiplies the concentration of B by k2/k1. -/
theorem exchanged_intermediate_is_scaled (t k1 k2 c0 cB cBx : ℝ) (ht : 0 < t) (hk1 : 0 < k1) (hk2 : 0 < k2) (hc0 : 0 < c0)
    (hne : k2 - k1 ≠ 0) (hne1 : k1 - k2 ≠ 0)
    (ecB : cB = c0 * k1 / (k2 - k1) * (exp ((-k1) * t) - exp ((-k2) * t)))
    (ecBx : cBx = c0 * k2 / (k1 - k2) * (exp ((-k2) * t) - exp ((-k1) * t))) :
    cBx = k2 / k1 * cB := by
  subst ecBx ecB
  field_simp
  ring

/-- The concentration of C, obtained as c0 − cA − cB, equals c0·(1 − (k2·exp(−k1·t) − k1·exp(−k2·t))/(k2 − k1)). -/
theorem product_concentration_closed_form (t k1 k2 c0 cA cB cC : ℝ) (ht : 0 < t) (hk1 : 0 < k1) (hk2 : 0 < k2) (hc0 : 0 < c0)
    (hne : k2 - k1 ≠ 0) (ecA : cA = c0 * exp ((-k1) * t))
    (ecB : cB = c0 * k1 / (k2 - k1) * (exp ((-k1) * t) - exp ((-k2) * t)))
    (ecC : cC = c0 - cA - cB) :
    cC = c0 * (1 - (k2 * exp ((-k1) * t) - k1 * exp ((-k2) * t)) / (k2 - k1)) := by
  subst ecC ecB ecA
  field_simp
  ring

/-- The concentration of C is the same after the two rate constants are exchanged. -/
theorem product_unchanged_by_exchange (t k1 k2 c0 cA cB cC cAx cBx cCx : ℝ) (ht : 0 < t) (hk1 : 0 < k1) (hk2 : 0 < k2)
    (hc0 : 0 < c0) (hne : k2 - k1 ≠ 0) (hne1 : k1 - k2 ≠ 0) (ecA : cA = c0 * exp ((-k1) * t))
    (ecB : cB = c0 * k1 / (k2 - k1) * (exp ((-k1) * t) - exp ((-k2) * t)))
    (ecC : cC = c0 - cA - cB) (ecAx : cAx = c0 * exp ((-k2) * t))
    (ecBx : cBx = c0 * k2 / (k1 - k2) * (exp ((-k2) * t) - exp ((-k1) * t)))
    (ecCx : cCx = c0 - cAx - cBx) :
    cCx = cC := by
  subst ecCx ecBx ecAx ecC ecB ecA
  field_simp
  ring

end ExchangedRateConstantsInTheAbsorbance
